import Mathlib

/-!
# Bending mode of CO₂: effective mass and quartic anharmonic term

CO₂ is modelled as linear O–C–O, with oxygen mass mo and carbon mass mc. In a bend both oxygens move alike and the centre of mass rests. If (x, y) is the carbon's transverse displacement relative to the oxygens, the carbon moves by 2·mo/(2·mo + mc) times (x, y) and each oxygen by −mc/(2·mo + mc) times (x, y).

A harmonic potential gives a two-dimensional isotropic oscillator with mass μ, angular frequency ω and length b = √(ħ/(μω)). The numbers p and q count the quanta of its two circular modes, so v = p + q is the vibrational quantum number and ℓ = p − q the vibrational angular momentum in units of ħ. With r² = x² + y², ladder operators give the diagonal element of (r/b)⁴ as (p+q+1)² + (p+1)(q+1) + pq, which is taken as given. The theorems prove the algebraic steps.
-/

open Real

namespace BendingModeOfCoEffectiveMass

/-- For positive masses, the sum over the three atoms of mass times squared displacement factor equals 2·mo·mc/(2·mo + mc), the effective mass μ of the bend. -/
theorem bending_effective_mass (mo mc : ℝ) (hmo : 0 < mo) (hmc : 0 < mc) :
    mc * (2 * mo / (2 * mo + mc)) ^ 2 + 2 * mo * (mc / (2 * mo + mc)) ^ 2 = 2 * mo * mc / (2 * mo + mc) := by
  field_simp

/-- For all real p and q, the expression (p+q+1)² + (p+1)(q+1) + pq for the diagonal element of (r/b)⁴ equals [3(v+1)² + 1 − ℓ²]/2, where v = p + q and ℓ = p − q. -/
theorem quartic_diagonal_element_in_terms_of_v_and_l (p q : ℝ) :
    (p + q + 1) ^ 2 + (p + 1) * (q + 1) + p * q = (3 * (p + q + 1) ^ 2 + 1 - (p - q) ^ 2) / 2 := by
  ring

end BendingModeOfCoEffectiveMass
